import Mathlib

/-!
# Acoustic deformation potentials of an ellipsoidal valley

The band edge of a nondegenerate valley with its axis along z shifts linearly with strain: the shift is Xd times the trace of the strain plus Xu times the strain component zz. Xd is thus the shift per unit extension across the axis, and Xd + Xu the shift per unit extension along it. An acoustic wave in an isotropic elastic continuum has wave number q, displacement amplitude A and a wave vector in the xz plane at the angle th to the axis. At the position x, z its phase is ph = q (x sin th + z cos th). For longitudinal waves the coupling is Xd + Xu cos² th, and its mean square over all wave directions, equally weighted per solid angle, is Xd² + 2 Xd Xu/3 + Xu²/5.
-/

open Real

namespace AcousticDeformationPotentialsOfAnEllipsoidal

/-- For a transverse wave with displacement −A cos th sin ph along x and A sin th sin ph along z, the band-edge shift is q A cos ph · Xu sin th cos th. The constant Xd drops out. -/
theorem band_edge_shift_of_transverse_wave (th q A x z Xd Xu ph : ℝ) (hth : 0 < th) (hq : 0 < q) (hA : 0 < A) (hx : 0 < x)
    (hz : 0 < z) (eph : ph = q * (x * sin th + z * cos th)) :
    Xd * (deriv (fun x ↦ (-A) * cos th * sin (q * (x * sin th + z * cos th))) x + deriv (fun z ↦ A * sin th * sin (q * (x * sin th + z * cos th))) z) + Xu * deriv (fun z ↦ A * sin th * sin (q * (x * sin th + z * cos th))) z = q * A * cos ph * Xu * sin th * cos th := by
  subst eph
  have hder1 : HasDerivAt (fun x ↦ (-A) * cos th * sin (q * (x * sin th + z * cos th))) _ x :=
    ((((hasDerivAt_id' _).mul_const (sin th)).add_const (z * cos th)).const_mul q).sin.const_mul ((-A) * cos th)
  have hder2 : HasDerivAt (fun z ↦ A * sin th * sin (q * (x * sin th + z * cos th))) _ z :=
    ((((hasDerivAt_id' _).mul_const (cos th)).const_add (x * sin th)).const_mul q).sin.const_mul (A * sin th)
  rw [hder1.deriv, hder2.deriv]
  ring

/-- The expression for the mean square longitudinal coupling equals (Xd + Xu/3)² + 4 Xu²/45. -/
theorem longitudinal_mean_square_completed_square (Xd Xu : ℝ) :
    Xd ^ 2 + 2 * Xd * Xu / 3 + Xu ^ 2 / 5 = (Xd + Xu / 3) ^ 2 + 4 * Xu ^ 2 / 45 := by
  ring

end AcousticDeformationPotentialsOfAnEllipsoidal
